import Mathlib

/-!
# Band offsets and electron leakage in a p-type cladding

Electrons leak from the active layer of an InGaN/AlGaN diode into its p-type cladding. Flat quasi-Fermi levels up to the neutral cladding's edge and Boltzmann statistics give the electrostatic shift of both band edges from active layer to cladding, shift = Fps − Evs + dvs − th·log(Nvs/Ps). Here Fps is the hole quasi-Fermi level, Evs the active layer's valence-band edge, th the thermal energy kT, and Nvs and Ps the cladding's effective valence-band density of states and hole density. The conduction- and valence-band offsets dcs and dvs are positive when confining; des is the energy moved from dvs to dcs.

In the neutral cladding, electrons diffuse and recombine, with density nbs·sinh((ws − x)/Ls)/sinh(ws/Ls) at distance x from the edge. Here nbs is the electron density at the edge, ws the neutral cladding's thickness, Ls the electron diffusion length and Ds the electron diffusion coefficient.
-/

open Real

namespace BandOffsetsAndElectronLeakageIn

/-- Moving an energy des from the valence-band offset to the conduction-band offset leaves the sum of conduction-band offset and electrostatic shift unchanged, with the other quantities in the shift held fixed. -/
theorem conduction_edge_step_unchanged_by_offset_transfer (Fps Evs dcs dvs des Nvs Ps th shift : ℝ) (hNvs : 0 < Nvs) (hPs : 0 < Ps) (hth : 0 < th)
    (eshift : shift = Fps - Evs + dvs - th * log (Nvs / Ps)) :
    dcs + des + (Fps - Evs + (dvs - des) - th * log (Nvs / Ps)) = dcs + shift := by
  subst eshift
  ring

/-- At the edge of the neutral cladding, x = 0, the electron density profile equals nbs. -/
theorem electron_profile_at_cladding_edge (ws Ls nbs : ℝ) (hws : 0 < ws) (hLs : 0 < Ls) (hnbs : 0 < nbs) :
    nbs * sinh ((ws - 0) / Ls) / sinh (ws / Ls) = nbs := by
  field_simp
  ring

/-- At the contact, x = ws, the electron density profile is zero. -/
theorem electron_profile_vanishes_at_contact (ws Ls nbs : ℝ) (hws : 0 < ws) (hLs : 0 < Ls) (hnbs : 0 < nbs) :
    nbs * sinh ((ws - ws) / Ls) / sinh (ws / Ls) = 0 := by
  norm_num

/-- For the given density profile, the electron diffusion flux entering the neutral cladding at x = 0, −Ds times the derivative of the density with respect to x, equals Ds·nbs/(Ls·tanh(ws/Ls)). -/
theorem electron_diffusion_flux_at_cladding_edge (ws Ls Ds nbs : ℝ) (hws : 0 < ws) (hLs : 0 < Ls) (hDs : 0 < Ds) (hnbs : 0 < nbs) :
    (-Ds) * deriv (fun x ↦ nbs * sinh ((ws - x) / Ls) / sinh (ws / Ls)) 0 = Ds * nbs / (Ls * tanh (ws / Ls)) := by
  have hder : HasDerivAt (fun x ↦ nbs * sinh ((ws - x) / Ls) / sinh (ws / Ls)) _ 0 :=
    ((((hasDerivAt_id' _).const_sub ws).div_const Ls).sinh.const_mul nbs).div_const (sinh (ws / Ls))
  rw [hder.deriv]
  simp only [Real.sinh_eq, Real.cosh_eq, Real.tanh_eq_sinh_div_cosh]
  field_simp
  ring

end BandOffsetsAndElectronLeakageIn
